import Mathlib

/-!
# Arrest of grain growth by elastic stress in a thin film

A linearly elastic film on a rigid substrate has square columnar grains of side d and is stress-free at the initial size a. It neither slips nor exchanges atoms, and its surface and interface energies stay constant. Its biaxial modulus is m; its grain boundaries have constant energy g and excess volume q per unit area. Write x = 1/d for the inverse grain size.

To first order in q/a, grain growth produces the tensile stress m·q·(1/a − x), and the energy density is w = 2·g·x + m·q²·(1/a − x)². Growth arrests at the minimum of w, at x = 1/a − 1/d_c, where d_c = m·q²/g is the critical size; arrest at a finite size requires a < d_c. The grain size at arrest is b and the stress at arrest is s. From these readings, d_c = a·b/(b − a) and q = s/(m·(1/a − 1/b)).
-/

open Real

namespace ArrestOfGrainGrowthByElastic

/-- The derivative of the energy density with respect to the inverse grain size x is 2(g − σq), where σ = m·q·(1/a − x) is the film stress. -/
theorem energy_density_slope_in_inverse_grain_size (x a m g q : ℝ) (hx : 0 < x) (ha : 0 < a) (hm : 0 < m) (hg : 0 < g) (hq : 0 < q) :
    deriv (fun x ↦ 2 * g * x + m * q ^ 2 * (1 / a - x) ^ 2) x = 2 * (g - m * q * (1 / a - x) * q) := by
  have hder : HasDerivAt (fun x ↦ 2 * g * x + m * q ^ 2 * (1 / a - x) ^ 2) _ x :=
    ((hasDerivAt_id' _).const_mul (2 * g)).fun_add ((((hasDerivAt_id' _).const_sub (1 / a)).fun_pow 2).const_mul (m * q ^ 2))
  rw [hder.deriv]
  ring

/-- At the inverse grain size of arrest, 1/a − g/(m·q²), the film stress equals g/q, the boundary energy divided by the excess volume. -/
theorem arrest_stress_eq_boundary_energy_div_excess_volume (a m g q : ℝ) (ha : 0 < a) (hm : 0 < m) (hg : 0 < g) (hq : 0 < q) :
    m * q * (1 / a - (1 / a - g / (m * q ^ 2))) = g / q := by
  field_simp
  ring

/-- The stress m·q/a approached in unlimited growth equals g/q when the initial grain size a is the critical size m·q²/g. -/
theorem limiting_stress_at_critical_initial_size (m g q : ℝ) (hm : 0 < m) (hg : 0 < g) (hq : 0 < q) :
    m * q / (m * q ^ 2 / g) = g / q := by
  field_simp

/-- For distinct initial and arrested grain sizes a and b, the inferred critical size a·b/(b − a) minus the initial size equals a²/(b − a). -/
theorem inferred_critical_size_sub_initial_size (a b : ℝ) (ha : 0 < a) (hb : 0 < b) (hne : b - a ≠ 0) :
    a * b / (b - a) - a = a ^ 2 / (b - a) := by
  field_simp
  ring

/-- At fixed stress s and grain sizes a and b, the logarithmic derivative of the inferred excess volume s/(m·(1/a − 1/b)) with respect to the biaxial modulus, ∂ln q/∂ln m, is −1. -/
theorem inferred_excess_volume_log_derivative_in_modulus (a b m s : ℝ) (ha : 0 < a) (hb : 0 < b) (hm : 0 < m) (hs : 0 < s)
    (hne : s / (m * (1 / a - 1 / b)) ≠ 0) (hne1 : m * (1 / a - 1 / b) ≠ 0) :
    m * deriv (fun m ↦ s / (m * (1 / a - 1 / b))) m / (s / (m * (1 / a - 1 / b))) = -1 := by
  have hder : HasDerivAt (fun m ↦ s / (m * (1 / a - 1 / b))) _ m :=
    (hasDerivAt_const _ s).fun_div ((hasDerivAt_id' _).mul_const (1 / a - 1 / b)) hne1
  rw [hder.deriv]
  grind

end ArrestOfGrainGrowthByElastic
